import Mathlib

/-!
# Light absorption in an ultrathin superconducting sheet

Light falls at normal incidence on an ultrathin superconducting film between two lossless half-spaces, and no wave arrives from the exit side. All media are non-magnetic and respond linearly and locally. The film is treated as a resistive sheet, the limit of vanishing thickness at fixed sheet resistance and fixed real permittivity.

The refractive indices are n1 for the incident medium and n2 for the exit medium. The sheet admittance y = Z₀/Rₛ is dimensionless, with Z₀ the impedance of vacuum and Rₛ the sheet resistance at the optical frequency. The reflected and transmitted electric-field amplitudes at the sheet, relative to the incident one, are r and t. Ash is the fraction of the incident power that the sheet absorbs.
-/

open Real

namespace LightAbsorptionInAnUltrathinSuperconducting

/-- One minus the reflected power fraction r² and the transmitted power fraction (n2/n1)·t² equals the absorbed fraction Ash. -/
theorem absorbed_fraction_from_power_balance (n1 n2 y Ash r t : ℝ) (hn1 : 0 < n1) (hn2 : 0 < n2) (hy : 0 < y)
    (eAsh : Ash = 4 * n1 * y / (n1 + n2 + y) ^ 2) (er : r = (n1 - n2 - y) / (n1 + n2 + y))
    (et : t = 2 * n1 / (n1 + n2 + y)) :
    1 - r ^ 2 - n2 / n1 * t ^ 2 = Ash := by
  subst et er eAsh
  field_simp
  ring

/-- The ratio of Joule heating in the sheet to incident power, y·t²/n1, equals the absorbed fraction Ash. -/
theorem absorbed_fraction_from_joule_heating (n1 n2 y Ash t : ℝ) (hn1 : 0 < n1) (hn2 : 0 < n2) (hy : 0 < y)
    (eAsh : Ash = 4 * n1 * y / (n1 + n2 + y) ^ 2) (et : t = 2 * n1 / (n1 + n2 + y)) :
    y * t ^ 2 / n1 = Ash := by
  subst et eAsh
  field_simp
  ring

/-- The absorbed fraction equals n1/(n1 + n2) times one minus the square of (y − n1 − n2)/(y + n1 + n2). -/
theorem absorbed_fraction_eq_matched_value_times_mismatch_factor (n1 n2 y Ash : ℝ) (hn1 : 0 < n1) (hn2 : 0 < n2) (hy : 0 < y)
    (eAsh : Ash = 4 * n1 * y / (n1 + n2 + y) ^ 2) :
    Ash = n1 / (n1 + n2) * (1 - ((y - n1 - n2) / (y + n1 + n2)) ^ 2) := by
  subst eAsh
  field_simp
  ring

/-- The derivative of the absorbed fraction with respect to the sheet admittance y is zero at y = n1 + n2. -/
theorem absorbed_fraction_stationary_at_index_sum (n1 n2 : ℝ) (hn1 : 0 < n1) (hn2 : 0 < n2) :
    deriv (fun y ↦ 4 * n1 * y / (n1 + n2 + y) ^ 2) (n1 + n2) = 0 := by
  have hder : HasDerivAt (fun y ↦ 4 * n1 * y / (n1 + n2 + y) ^ 2) _ (n1 + n2) :=
    ((hasDerivAt_id' _).const_mul (4 * n1)).fun_div (((hasDerivAt_id' _).const_add (n1 + n2)).fun_pow 2) (by positivity)
  rw [hder.deriv]
  ring

/-- At the sheet admittance y = n1 + n2, the absorbed fraction is n1/(n1 + n2). -/
theorem absorbed_fraction_at_index_sum (n1 n2 : ℝ) (hn1 : 0 < n1) (hn2 : 0 < n2) :
    4 * n1 * (n1 + n2) / (n1 + n2 + (n1 + n2)) ^ 2 = n1 / (n1 + n2) := by
  field_simp
  ring

end LightAbsorptionInAnUltrathinSuperconducting
